import Mathlib

/-!
# Spin doubling of ²Σ rotational levels and the strengths of their lines

A rigid linear ²Σ⁺ molecule without nuclear spin or static fields has the Hamiltonian bN² + gN·S (rotation N, spin S = ½), with effective rotational constant b and spin–rotation constant g. For rotational quantum number n, Fone and Ftwo are the energies of levels F₁ (J = n+½) and F₂ (J = n−½).

The coupling arises in second order from a Π state at relative energy d; a is the spin–orbit constant, l the modulus of the Σ–Π matrix element of a perpendicular orbital angular momentum component. In theorems containing a, b means the unperturbed rotational constant.

Sone, Stwo and Ssat are the dimensionless electric dipole strengths, summed over sublevels and polarizations, of the n+1←n lines F₁←F₁, F₂←F₂ (main lines) and F₂←F₁ (satellite). The energy and strength formulas are assumed; n, a, b, d, g, l are positive reals.
-/

open Real

namespace SpinDoublingOfRotationalLevelsAnd

/-- The energies of the levels F₁ and F₂ with the same n differ by g(n + ½). -/
theorem doublet_splitting (n g b Fone Ftwo : ℝ) (hn : 0 < n) (hg : 0 < g) (hb : 0 < b)
    (eFone : Fone = b * n * (n + 1) + g * n / 2)
    (eFtwo : Ftwo = b * n * (n + 1) - g * (n + 1) / 2) :
    Fone - Ftwo = g * (n + 1 / 2) := by
  subst eFtwo eFone
  ring

/-- The mean of the energies of F₁ and F₂, weighted with their degeneracies 2n + 2 and 2n, is the rotational energy b·n(n+1). -/
theorem doublet_weighted_mean_is_rotational_energy (n g b Fone Ftwo : ℝ) (hn : 0 < n) (hg : 0 < g) (hb : 0 < b)
    (eFone : Fone = b * n * (n + 1) + g * n / 2)
    (eFtwo : Ftwo = b * n * (n + 1) - g * (n + 1) / 2) :
    ((2 * n + 2) * Fone + 2 * n * Ftwo) / (4 * n + 2) = b * n * (n + 1) := by
  subst eFtwo eFone
  field_simp
  ring

/-- The strengths of the two main lines and the satellite of the transition n+1←n add up to 2(n+1). -/
theorem total_line_strength (n Sone Ssat Stwo : ℝ) (hn : 0 < n) (eSone : Sone = 2 * (n + 1) * (n + 2) / (2 * n + 3))
    (eSsat : Ssat = 2 * (n + 1) / ((2 * n + 1) * (2 * n + 3)))
    (eStwo : Stwo = 2 * n * (n + 1) / (2 * n + 1)) :
    Sone + Stwo + Ssat = 2 * (n + 1) := by
  subst eStwo eSsat eSone
  field_simp
  ring

/-- The strength of the main line F₁←F₁ exceeds that of F₂←F₂ by 2(n+1) times the strength of the satellite. -/
theorem main_line_strength_difference_over_satellite (n Sone Ssat Stwo : ℝ) (hn : 0 < n) (eSone : Sone = 2 * (n + 1) * (n + 2) / (2 * n + 3))
    (eSsat : Ssat = 2 * (n + 1) / ((2 * n + 1) * (2 * n + 3)))
    (eStwo : Stwo = 2 * n * (n + 1) / (2 * n + 1)) :
    (Sone - Stwo) / Ssat = 2 * (n + 1) := by
  subst eStwo eSsat eSone
  field_simp
  ring

end SpinDoublingOfRotationalLevelsAnd
